import Mathlib

/-!
# Hydrogen bake-out from a film with reversible traps

Hydrogen leaves a film through one face; the other face is blocked. Free hydrogen diffuses, trapped hydrogen is immobile, and each trap holds one atom. The trapped-to-free ratio in dilute equilibrium is r, the capture rate divided by the release rate.

For the temperature dependence, w = 1/(k_B·T), u is the migration energy, v the binding energy and s the number of trap sites per lattice site, so that r = s·exp(v·w). Diffusion follows an Arrhenius law, and u, v and s do not depend on temperature.

For finite release, rates are in units of the lowest mode's trap-free diffusion rate, and the release rate in these units is set to 0.

For trap filling, release is fast, x is the free concentration divided by its initial value c₀, and b = r·c₀/N, with N trap sites per volume.
-/

open Real

namespace HydrogenBakeOutFromAFilm

/-- The logarithm of the bake time's temperature factor, exp(u·w)·(1 + r) with r = s·exp(v·w), has the derivative u + v·r/(1 + r) with respect to w. This is the apparent activation energy for dilute, fast traps. -/
theorem apparent_activation_energy_of_bake_time (s u v w : ℝ) (hs : 0 < s) (hu : 0 < u) (hv : 0 < v) (hw : 0 < w) :
    deriv (fun w ↦ log (exp (u * w) * (1 + s * exp (v * w)))) w = u + v * s * exp (v * w) / (1 + s * exp (v * w)) := by
  have hder : HasDerivAt (fun w ↦ log (exp (u * w) * (1 + s * exp (v * w)))) _ w :=
    (((hasDerivAt_id' _).const_mul u).exp.fun_mul ((((hasDerivAt_id' _).const_mul v).exp.const_mul s).const_add 1)).log (by positivity)
  rw [hder.deriv]
  field_simp

/-- With the ratio of release rate to diffusion rate set to zero, the formula for the slow root's weight in the lowest mode's total hydrogen gives r/(1 + r). -/
theorem slow_root_weight_at_zero_release_ratio (r : ℝ) (hr : 0 < r)
    (hne : (1 + (1 + r) * 0 + √((1 + (1 + r) * 0) ^ 2 - 4 * 0)) / 2 - (1 + (1 + r) * 0 - √((1 + (1 + r) * 0) ^ 2 - 4 * 0)) / 2 ≠ 0) :
    ((1 + (1 + r) * 0 + √((1 + (1 + r) * 0) ^ 2 - 4 * 0)) / 2 - 1 / (1 + r)) / ((1 + (1 + r) * 0 + √((1 + (1 + r) * 0) ^ 2 - 4 * 0)) / 2 - (1 + (1 + r) * 0 - √((1 + (1 + r) * 0) ^ 2 - 4 * 0)) / 2) = r / (1 + r) := by
  grind

/-- The total of free and trapped hydrogen in local equilibrium, x + r·x/(1 + b·x) in units of c₀, has the derivative 1 + r/(1 + b·x)² with respect to the free concentration x. -/
theorem hydrogen_capacity_with_trap_filling (x r b : ℝ) (hx : 0 < x) (hr : 0 < r) (hb : 0 < b) :
    deriv (fun x ↦ x + r * x / (1 + b * x)) x = 1 + r / (1 + b * x) ^ 2 := by
  have hder : HasDerivAt (fun x ↦ x + r * x / (1 + b * x)) _ x :=
    (hasDerivAt_id' _).fun_add (((hasDerivAt_id' _).const_mul r).fun_div (((hasDerivAt_id' _).const_mul b).const_add 1) (by positivity))
  rw [hder.deriv]
  ring

/-- The gap between the capacities 1 + r/(1 + b)² and 1 + r, relative to the latter, has the slope 2·r/(1 + r) in b at b = 0. -/
theorem initial_slope_of_relative_capacity_bracket (r : ℝ) (hr : 0 < r) (hne : (1 + 0) ^ 2 ≠ 0) :
    deriv (fun b ↦ 1 - (1 + r / (1 + b) ^ 2) / (1 + r)) 0 = 2 * r / (1 + r) := by
  have hder : HasDerivAt (fun b ↦ 1 - (1 + r / (1 + b) ^ 2) / (1 + r)) _ 0 :=
    ((((hasDerivAt_const _ r).fun_div (((hasDerivAt_id' _).const_add 1).fun_pow 2) (by positivity)).const_add 1).div_const (1 + r)).const_sub 1
  rw [hder.deriv]
  ring

end HydrogenBakeOutFromAFilm
